import Mathlib

/-!
# Ehrenfest population of two spin-split levels: drift and boundary identities

A hole has two levels a gap Δ apart and flips its spin through weak coupling to classical harmonic ions at temperature T, which feel the mean force (Ehrenfest dynamics). Here p is the population of the level of higher hole energy, and x = Δ/kT. Counting phase space gives p the weight exp(−xp). For a dense ion spectrum and slow relaxation at rate Γ, the mean change of p per unit time is Γ·drift, with drift = 1 − 2p − xp(1−p), and its mean square change per unit time is 2Γp(1−p). The long-time mean of p, m = 1/x − 1/(eˣ − 1), is found with the auxiliary function y(p) = [(exp(xp) − 1)/(eˣ − 1) − p]/x, which solves y′ − xy = p − m and must vanish at p = 0 and p = 1.
-/

open Real

namespace EhrenfestPopulationOfTwoSpinSplit

/-- For p > 0 and x > 0, the derivative with respect to p of the spreading factor p(1−p) times the weight exp(−xp) equals the drift 1 − 2p − xp(1−p) times that weight. -/
theorem deriv_spreading_times_weight_eq_drift_times_weight (p x drift : ℝ) (hp : 0 < p) (hx : 0 < x) (edrift : drift = 1 - 2 * p - x * p * (1 - p)) :
    deriv (fun p ↦ p * (1 - p) * exp ((-x) * p)) p = drift * exp ((-x) * p) := by
  subst edrift
  have hder : HasDerivAt (fun p ↦ p * (1 - p) * exp ((-x) * p)) _ p :=
    ((hasDerivAt_id' _).fun_mul ((hasDerivAt_id' _).const_sub 1)).fun_mul ((hasDerivAt_id' _).const_mul (-x)).exp
  rw [hder.deriv]
  ring

/-- For x > 0, the auxiliary function y vanishes at p = 0, where the hole is entirely in the level of lower hole energy. -/
theorem auxiliary_function_vanishes_at_population_zero (x : ℝ) (hx : 0 < x) (hne : exp x - 1 ≠ 0) :
    ((exp (x * 0) - 1) / (exp x - 1) - 0) / x = 0 := by
  norm_num

/-- For x > 0, the auxiliary function y vanishes at p = 1, where the hole is entirely in the level of higher hole energy. -/
theorem auxiliary_function_vanishes_at_population_one (x : ℝ) (hx : 0 < x) (hne : exp x - 1 ≠ 0) :
    ((exp (x * 1) - 1) / (exp x - 1) - 1) / x = 0 := by
  field_simp
  ring

end EhrenfestPopulationOfTwoSpinSplit
